import Mathlib

/-!
# Leakage feedback in a one-node thermal model of a processor

A processor and its cold plate form one thermal node of temperature T and constant heat capacity Cs, joined to a coolant at fixed temperature by a constant thermal resistance Rs (a single symbol, not a product). The dissipated power P(T) follows T without delay. At a steady operating point T₀, the loop gain is gs = Rs·P′(T₀), so gs/Rs is the power slope dP/dT. A constant added power ps is switched on at time zero, and ts is the time since then. Linearizing the energy balance for the rise θ = T − T₀ gives Cs·dθ/dts = ps + (gs/Rs − 1/Rs)·θ. For leakage proportional to exp(T/Θ), with constant temperature scale Θ, the scaled rise u = θ/Θ obeys Rs·Cs·du/dts = Rs·ps/Θ − H(u), where H(u) = u − gs·(exp(u) − 1). Rs, Cs, ps, ts, gs and u are taken positive.
-/

open Real

namespace LeakageFeedbackInAOneNode

/-- For a loop gain gs ≠ 1, the step response θ = Rs·ps/(1 − gs)·(1 − exp(−ts/τ)), with time constant τ = Rs·Cs/(1 − gs), satisfies the linearized energy balance Cs·dθ/dts = ps + (gs/Rs − 1/Rs)·θ at positive times. -/
theorem step_response_satisfies_linearized_energy_balance (Rs Cs ps ts gs : ℝ) (hRs : 0 < Rs) (hCs : 0 < Cs) (hps : 0 < ps) (hts : 0 < ts)
    (hgs : 0 < gs) (hne : 1 - gs ≠ 0) :
    Cs * deriv (fun ts ↦ Rs * ps / (1 - gs) * (1 - exp ((-ts) * (1 - gs) / (Rs * Cs)))) ts = ps + (gs / Rs - 1 / Rs) * Rs * ps / (1 - gs) * (1 - exp ((-ts) * (1 - gs) / (Rs * Cs))) := by
  have hder : HasDerivAt (fun ts ↦ Rs * ps / (1 - gs) * (1 - exp ((-ts) * (1 - gs) / (Rs * Cs)))) _ ts :=
    ((((hasDerivAt_id' _).fun_neg.mul_const (1 - gs)).div_const (Rs * Cs)).exp.const_sub 1).const_mul (Rs * ps / (1 - gs))
  rw [hder.deriv]
  field_simp
  ring

/-- For gs ≠ 1, the added heat flow to the coolant in the steady state of the linear model, ps/(1 − gs), equals the imposed power ps plus the added leakage. That leakage is the product of the power slope gs/Rs, the closed-loop resistance Rs/(1 − gs) and ps. -/
theorem added_heat_flow_eq_imposed_power_plus_added_leakage (Rs ps gs : ℝ) (hRs : 0 < Rs) (hps : 0 < ps) (hgs : 0 < gs) (hne : 1 - gs ≠ 0) :
    ps / (1 - gs) = ps + gs / Rs * (Rs / (1 - gs)) * ps := by
  field_simp
  ring

/-- For exponential leakage, the scaled net cooling H(u) = u − gs·(exp(u) − 1) has the derivative dH/du = 1 − gs·exp(u) at every positive scaled rise u. -/
theorem deriv_scaled_net_cooling_for_exponential_leakage (gs u : ℝ) (hgs : 0 < gs) (hu : 0 < u) :
    deriv (fun u ↦ u - gs * (exp u - 1)) u = 1 - gs * exp u := by
  have hder : HasDerivAt (fun u ↦ u - gs * (exp u - 1)) _ u :=
    (hasDerivAt_id' _).fun_sub (((hasDerivAt_id' _).exp.sub_const 1).const_mul gs)
  rw [hder.deriv]
  ring

end LeakageFeedbackInAOneNode
